import Mathlib

/-!
# Growth-rate gain of WS₂ from salt-assisted surface kinetics

A WS₂ film grows from a dilute tungsten-bearing vapour that diffuses through a stagnant, isothermal gas layer of thickness d with uniform diffusion coefficient D. The profile is stationary, the concentration at the top of the layer is fixed, and no reaction occurs inside the layer. The surface consumes tungsten irreversibly at a rate k times the concentration there, and all of it enters the film. KCl multiplies k by the factor s and changes nothing else. The symbol q is the Damköhler number k·d/D of the process without salt. The gain, the growth rate with salt divided by that without, is then s(1 + q)/(1 + s·q).
-/

open Real

namespace GrowthRateGainOfWsFrom

/-- The gain in growth rate falls short of 1 + 1/q by (1 + q)/(q(1 + s·q)). -/
theorem one_add_inv_damkohler_sub_gain (s q : ℝ) (hs : 0 < s) (hq : 0 < q) :
    1 + 1 / q - s * (1 + q) / (1 + s * q) = (1 + q) / (q * (1 + s * q)) := by
  field_simp
  ring

/-- The salt factor s minus the gain in growth rate equals s(s − 1)q/(1 + s·q). -/
theorem salt_factor_sub_gain (s q : ℝ) (hs : 0 < s) (hq : 0 < q) :
    s - s * (1 + q) / (1 + s * q) = s * (s - 1) * q / (1 + s * q) := by
  field_simp
  ring

/-- The derivative of the gain with respect to the salt factor s, at fixed Damköhler number q, is (1 + q)/(1 + s·q)². -/
theorem deriv_gain_wrt_salt_factor (s q : ℝ) (hs : 0 < s) (hq : 0 < q) :
    deriv (fun s ↦ s * (1 + q) / (1 + s * q)) s = (1 + q) / (1 + s * q) ^ 2 := by
  have hder : HasDerivAt (fun s ↦ s * (1 + q) / (1 + s * q)) _ s :=
    ((hasDerivAt_id' _).mul_const (1 + q)).fun_div (((hasDerivAt_id' _).mul_const q).const_add 1) (by positivity)
  rw [hder.deriv]
  ring

/-- The logarithmic derivative d ln(gain)/d ln s, at fixed Damköhler number q, is 1/(1 + s·q). -/
theorem logarithmic_sensitivity_of_gain_to_salt_factor (s q : ℝ) (hs : 0 < s) (hq : 0 < q) :
    s * deriv (fun s ↦ log (s * (1 + q) / (1 + s * q))) s = 1 / (1 + s * q) := by
  have hder : HasDerivAt (fun s ↦ log (s * (1 + q) / (1 + s * q))) _ s :=
    (((hasDerivAt_id' _).mul_const (1 + q)).fun_div (((hasDerivAt_id' _).mul_const q).const_add 1) (by positivity)).log (by positivity)
  rw [hder.deriv]
  field_simp
  ring

end GrowthRateGainOfWsFrom
